import Mathlib

/-!
# Drude model of a liquid semiconductor: carrier velocity and modulus of the permittivity

Light of angular frequency ω drives free carriers in a uniform, nonmagnetic melt. They have density Nₑ, charge −e, mass m and scattering time τ, and they alone polarise the melt. In the field E₀ cos ωt their mean velocity v obeys dv/dt = −v/τ − (eE₀/m) cos ωt. The theorems use x = ωτ, y = ωₚτ with ωₚ² = Nₑe²/(ε₀m), and the phase th = ωt, all taken positive. For the scaled velocity w = v/v₀, with v₀ = eE₀τ/m, the equation of motion reads x·dw/d(th) + w = −cos th. The resulting relative permittivity ε, for amplitudes multiplying exp(−iωt), has real part 1 − y²/(1 + x²) and imaginary part y²/(x(1 + x²)). Its modulus |ε| enters the reflectivity at normal incidence.
-/

open Real

namespace DrudeModelOfALiquidSemiconductor

/-- The scaled mean velocity w = −(cos th + x sin th)/(1 + x²) satisfies the equation of motion x·dw/d(th) + w = −cos th for positive x and th. -/
theorem oscillating_velocity_solves_drude_equation (x th : ℝ) (hx : 0 < x) (hth : 0 < th) :
    x * deriv (fun th ↦ (-(cos th + x * sin th)) / (1 + x ^ 2)) th - (cos th + x * sin th) / (1 + x ^ 2) = -cos th := by
  have hder : HasDerivAt (fun th ↦ (-(cos th + x * sin th)) / (1 + x ^ 2)) _ th :=
    ((hasDerivAt_id' _).cos.fun_add ((hasDerivAt_id' _).sin.const_mul x)).fun_neg.div_const (1 + x ^ 2)
  rw [hder.deriv]
  field_simp
  ring

/-- The squares of the real and imaginary parts of the Drude permittivity add up to |ε|² = ((y² − x²)² + x²)/(x²(1 + x²)). -/
theorem drude_permittivity_modulus_squared (x y : ℝ) (hx : 0 < x) (hy : 0 < y) :
    (1 - y ^ 2 / (1 + x ^ 2)) ^ 2 + (y ^ 2 / (x * (1 + x ^ 2))) ^ 2 = ((y ^ 2 - x ^ 2) ^ 2 + x ^ 2) / (x ^ 2 * (1 + x ^ 2)) := by
  field_simp
  ring

end DrudeModelOfALiquidSemiconductor
